import Mathlib

/-!
# Space-charge displacement and blur of a converging nonuniform electron beam

A slender, steady, rotationally symmetric electron beam converges from a lens onto a target at distance L, as a cone of small half-angle a (in radians). The current density is proportional to 1 − b·u², where u is the radius divided by the local beam radius. All electrons have the same nonrelativistic axial speed v, and the magnetic self-force is neglected. The space-charge strength is K = e·I/(2π·ε₀·m·v³), with total current I, elementary charge e and electron mass m.

To first order in K, a ray is displaced outward at the target by (K·L/a)·(2u − b·u³)/(2 − b). Refocusing the lens adds a displacement proportional to u. The blur radius is the largest remaining displacement, in magnitude, at the best refocus; it is K·L·b/(4a·(2 − b)).
-/

open Real

namespace SpaceChargeDisplacementAndBlurOf

/-- At the beam edge, u = 1, the displacement formula gives K·L/a, whatever the profile parameter b. -/
theorem edge_ray_displacement_independent_of_profile (b K L a : ℝ) (hb : 0 < b) (hK : 0 < K) (hL : 0 < L) (ha : 0 < a) (hne : 2 - b ≠ 0) :
    K * L / a * (2 * 1 - b * 1 ^ 3) / (2 - b) = K * L / a := by
  field_simp

/-- Twice the displacement of the ray at u = 1/2 minus that of the edge ray, divided by three, equals the blur radius K·L·b/(4a·(2 − b)). Both displacements are taken before refocusing. -/
theorem blur_radius_from_half_radius_and_edge_rays (b K L a : ℝ) (hb : 0 < b) (hK : 0 < K) (hL : 0 < L) (ha : 0 < a) (hne : 2 - b ≠ 0)
    (hne1 : 4 * a * (2 - b) ≠ 0) :
    (2 * (K * L / a * (2 * (1 / 2) - b * (1 / 2) ^ 3) / (2 - b)) - K * L / a * (2 * 1 - b * 1 ^ 3) / (2 - b)) / 3 = K * L * b / (4 * a * (2 - b)) := by
  field_simp
  ring

/-- In units of K·L/a, the blur radius is b/(4(2 − b)), while a density of I·(1 − b·u²) divided by the beam cross-section, which does not carry the full current I, gives b/8. The first minus the second is b²/(8(2 − b)). -/
theorem blur_difference_from_unnormalised_density (b : ℝ) (hb : 0 < b) (hne : 4 * (2 - b) ≠ 0) (hne1 : 8 * (2 - b) ≠ 0) :
    b / (4 * (2 - b)) - b / 8 = b ^ 2 / (8 * (2 - b)) := by
  grind

end SpaceChargeDisplacementAndBlurOf
